import Mathlib

/-!
# Energy denominators for the instability intervals of Mathieu's equation

In Mathieu's equation y″ + (a − 2q cos 2t) y = 0, the Fourier harmonics exp(ikt) form a chain with unperturbed eigenvalues k², each coupled to k ± 2 with strength q. For small q, the m-th instability interval opens near a = m², where the harmonics k = ±m are degenerate. Its position and width follow from eliminating the other harmonics, each of which contributes a denominator m² − k².

In the theorems, m is the order of the interval, and x numbers the intermediate harmonics k = m − 2x, with x = 1, …, m − 1. Their denominators are ε(x) = m² − (m − 2x)². Both m and x are integers in this setting; the theorems are algebraic identities for positive real values.
-/

open Real

namespace EnergyDenominatorsForTheInstabilityIntervals

/-- The denominator ε(x) = m² − (m − 2x)² of the harmonic k = m − 2x equals 4x(m − x). -/
theorem intermediate_harmonic_denominator_factorization (x m : ℝ) (hx : 0 < x) (hm : 0 < m) :
    m ^ 2 - (m - 2 * x) ^ 2 = 4 * x * (m - x) := by
  ring

/-- The reciprocals of the denominators of the two harmonics k = m − 2 and k = m + 2 next to the resonant harmonic k = m add up to 1/(2(m² − 1)), provided the denominators are nonzero. -/
theorem sum_of_reciprocal_neighbour_denominators (m : ℝ) (hm : 0 < m) (hne : m ^ 2 - (m - 2) ^ 2 ≠ 0) (hne1 : m ^ 2 - (m + 2) ^ 2 ≠ 0)
    (hne2 : 2 * (m ^ 2 - 1) ≠ 0) :
    1 / (m ^ 2 - (m - 2) ^ 2) + 1 / (m ^ 2 - (m + 2) ^ 2) = 1 / (2 * (m ^ 2 - 1)) := by
  grind

/-- The reciprocal of the product of two adjacent denominators, ε(x)ε(x + 1) = 16x(m − x)(x + 1)(m − x − 1), equals the difference 1/(x(m − 1 − x)) − 1/((x + 1)(m − x)) divided by 16m, provided the denominators are nonzero. -/
theorem adjacent_denominator_product_partial_fractions (x m : ℝ) (hx : 0 < x) (hm : 0 < m) (hne : 16 * x * (m - x) * (x + 1) * (m - x - 1) ≠ 0)
    (hne1 : x * (m - 1 - x) ≠ 0) (hne2 : (x + 1) * (m - x) ≠ 0) :
    1 / (16 * x * (m - x) * (x + 1) * (m - x - 1)) = (1 / (x * (m - 1 - x)) - 1 / ((x + 1) * (m - x))) / (16 * m) := by
  grind

end EnergyDenominatorsForTheInstabilityIntervals
